import Mathlib

/-!
# Clear-field shadow of a pellicle particle for a source uniform in direction cosines

An opaque disc of diameter D lies on a pellicle at stand-off H from an unpatterned mask, with refractive index 1 in the gap. The illumination cone is centred on the mask normal and has half-angle a; T = tan a. The source is incoherent and uniform in direction cosines. Light travels as rays, unaffected by the film, and the disc fits inside the cone's footprint of radius HT.

Uniform weighting of the footprint gives the fractional intensity loss g = (D/(2HT))². For this source, the intensity fraction per unit pellicle area at distance ρ from the footprint's centre is instead w(ρ) = H²(1 + T²)/(πT²(H² + ρ²)²). The largest loss, for a centred disc, is δ = g(1 + y)/(1 + gy), where y = tan² a. For a small particle at ρ, the loss divided by g is πH²T²·w(ρ). These expressions are taken as given.
-/

open Real

namespace ClearFieldShadowOfAPellicle

/-- At fixed uniform-footprint loss g > 0, the derivative of the largest loss g(1 + y)/(1 + gy) with respect to y = tan² a, taken at y = 0, is g(1 − g). -/
theorem largest_loss_slope_in_tan_sq_at_zero (g : ℝ) (hg : 0 < g) (hne : 1 + g * 0 ≠ 0) :
    deriv (fun y ↦ g * (1 + y) / (1 + g * y)) 0 = g * (1 - g) := by
  have hder : HasDerivAt (fun y ↦ g * (1 + y) / (1 + g * y)) _ 0 :=
    (((hasDerivAt_id' _).const_add 1).const_mul g).fun_div (((hasDerivAt_id' _).const_mul g).const_add 1) (by positivity)
  rw [hder.deriv]
  ring

/-- For positive H and T, the footprint area πH²T² times the weight w at the rim ρ = HT equals 1/(1 + T²), that is cos² a. This product is the rim value of a small particle's loss relative to the uniform-footprint loss. -/
theorem small_particle_loss_ratio_at_footprint_rim (H T : ℝ) (hH : 0 < H) (hT : 0 < T) :
    π * H ^ 2 * T ^ 2 * (H ^ 2 * (1 + T ^ 2) / (π * T ^ 2 * (H ^ 2 + (H * T) ^ 2) ^ 2)) = 1 / (1 + T ^ 2) := by
  field_simp

end ClearFieldShadowOfAPellicle
